import Mathlib

/-!
# Drift resistance of a Schottky diode under proton irradiation

The n-type drift layer of a Schottky diode has uniform, fully ionised donors of density N. Protons remove es electrons per unit volume and unit fluence, equally at all depths, and x is the fluence. Electrons alone carry the current, and the layer's thickness and their mobility mu stay constant. The drift resistance divided by its value before irradiation is then 1/(1 − es·x/N), where es·x/N is the removed fraction of the electrons. The number g is a prescribed value of this ratio, and rho is a constant series resistance divided by the initial drift resistance. For the design before irradiation, q is the elementary charge, ep the permittivity, V the breakdown voltage and Es the critical field. The depletion approximation gives the depletion width at breakdown as 2V/Es and the donor density as ep·Es²/(2qV).
-/

open Real

namespace DriftResistanceOfASchottkyDiode

/-- When the fraction 1 − 1/g of the electrons has been removed, the drift resistance is g times its initial value. -/
theorem resistance_ratio_at_removed_fraction (g : ℝ) (hg : 0 < g) (hne : 1 - (1 - 1 / g) ≠ 0) :
    1 / (1 - (1 - 1 / g)) = g := by
  field_simp
  ring

/-- The derivative of the drift resistance ratio with respect to fluence, taken at zero fluence, is es/N. -/
theorem initial_slope_of_resistance_ratio (N es : ℝ) (hN : 0 < N) (hes : 0 < es) (hne : 1 - es * 0 / N ≠ 0) :
    deriv (fun x ↦ 1 / (1 - es * x / N)) 0 = es / N := by
  have hder : HasDerivAt (fun x ↦ 1 / (1 - es * x / N)) _ 0 :=
    (hasDerivAt_const _ 1).fun_div ((((hasDerivAt_id' _).const_mul es).div_const N).const_sub 1) (by positivity)
  rw [hder.deriv]
  ring

/-- For a layer as thick as its depletion width at breakdown, the initial drift resistance times area equals 4V²/(ep·mu·Es³). -/
theorem initial_resistance_of_thinnest_layer (q ep V Es mu : ℝ) (hq : 0 < q) (hep : 0 < ep) (hV : 0 < V) (hEs : 0 < Es) (hmu : 0 < mu) :
    2 * V / Es / (q * mu * (ep * Es ^ 2 / (2 * q * V))) = 4 * V ^ 2 / (ep * mu * Es ^ 3) := by
  field_simp
  ring

/-- When the fraction (1 + rho)/(2 + rho) of the electrons has been removed, the sum of drift and series resistance is twice its initial value. -/
theorem total_resistance_doubles_with_series_resistance (rho : ℝ) (hrho : 0 < rho) (hne : 1 - (1 + rho) / (2 + rho) ≠ 0) :
    1 / (1 - (1 + rho) / (2 + rho)) + rho = 2 * (1 + rho) := by
  field_simp
  ring

end DriftResistanceOfASchottkyDiode
